import Mathlib

/-!
# Water profile and siloxane hydrolysis at a receding silica surface

A silica surface recedes into an oxide film at constant speed V while water diffuses in and hydrolyses siloxane bonds. The water profile is steady in the frame of the surface, its consumption by hydrolysis is neglected, and broken bonds do not reform. The film is infinitely deep, with no water and only intact bonds at great depth.

x is the depth below the present surface, D the diffusion coefficient of water in the oxide, C0 the number of water molecules per volume just inside the surface, and k the hydrolysis rate constant (volume per time).

For counting molecules, a fictitious layer of thickness l with the same D and drift is placed outside the surface. y is the distance from its outer plane, where molecules are removed. q is their release rate per area at y = l, chosen so that the concentration there is C0.
-/

open Real

namespace WaterProfileAndSiloxaneHydrolysisAt

/-- For the water concentration C(x) = C0·exp(−V·x/D), the diffusive and carried fluxes cancel: D·dC/dx + V·C = 0. -/
theorem exponential_water_profile_has_zero_flux (x D V C0 : ℝ) (hx : 0 < x) (hD : 0 < D) (hV : 0 < V) (hC0 : 0 < C0) :
    D * deriv (fun x ↦ C0 * exp ((-V) * x / D)) x + V * C0 * exp ((-V) * x / D) = 0 := by
  have hder : HasDerivAt (fun x ↦ C0 * exp ((-V) * x / D)) _ x :=
    (((hasDerivAt_id' _).const_mul (-V)).div_const D).exp.const_mul C0
  rw [hder.deriv]
  field_simp
  ring

/-- The intact bond fraction S(x) = exp(−(k·C0·D/V²)·exp(−V·x/D)) satisfies the steady hydrolysis law V·dS/dx = k·C·S with the water concentration C(x) = C0·exp(−V·x/D). -/
theorem intact_bond_fraction_satisfies_rate_law (x k D V C0 : ℝ) (hx : 0 < x) (hk : 0 < k) (hD : 0 < D) (hV : 0 < V) (hC0 : 0 < C0) :
    V * deriv (fun x ↦ exp ((-k) * C0 * D / V ^ 2 * exp ((-V) * x / D))) x = k * C0 * exp ((-V) * x / D) * exp ((-k) * C0 * D / V ^ 2 * exp ((-V) * x / D)) := by
  have hder : HasDerivAt (fun x ↦ exp ((-k) * C0 * D / V ^ 2 * exp ((-V) * x / D))) _ x :=
    ((((hasDerivAt_id' _).const_mul (-V)).div_const D).exp.const_mul ((-k) * C0 * D / V ^ 2)).exp
  rw [hder.deriv]
  field_simp

/-- With q = V·C0/(1 − exp(−V·l/D)), the concentration C(y) = (q/V)·(1 − exp(−V·y/D)) in the fictitious layer gives the constant outward flux D·dC/dy + V·C = q. -/
theorem fictitious_layer_profile_has_outward_flux_q (y D V C0 l q : ℝ) (hy : 0 < y) (hD : 0 < D) (hV : 0 < V) (hC0 : 0 < C0) (hl : 0 < l)
    (hne : 1 - exp ((-V) * l / D) ≠ 0) (eq : q = V * C0 / (1 - exp ((-V) * l / D))) :
    D * deriv (fun y ↦ V * C0 / (1 - exp ((-V) * l / D)) / V * (1 - exp ((-V) * y / D))) y + V * q / V * (1 - exp ((-V) * y / D)) = q := by
  subst eq
  have hder : HasDerivAt (fun y ↦ V * C0 / (1 - exp ((-V) * l / D)) / V * (1 - exp ((-V) * y / D))) _ y :=
    ((((hasDerivAt_id' _).const_mul (-V)).div_const D).exp.const_sub 1).const_mul (V * C0 / (1 - exp ((-V) * l / D)) / V)
  rw [hder.deriv]
  field_simp
  ring

end WaterProfileAndSiloxaneHydrolysisAt
